import Mathlib

/-!
# Spin accumulation and spin current across a spin Hall film

A nonmagnetic metal film fills −ts/2 ≤ z ≤ ts/2 in a uniform in-plane electric field Es. Transport is steady, diffusive, and linear in Es and in the spin Hall angle ths. Here ls is the spin diffusion length, sg the conductivity of both spins together, and qs the elementary charge. The spin accumulation mus is the up-minus-down splitting of the electrochemical potentials, an energy. The spin current along z, in charge units, is js = ths·sg·Es − (sg/(2·qs))·d(mus)/dz.

With a = ts/(2·ls), two profiles are taken as given. For an isolated film, whose surfaces neither transmit nor flip spin, mus = 2·qs·ths·Es·ls·sinh(z/ls)/cosh(a). For surfaces that absorb spin with conductance Gs per area, the denominator becomes cosh(a) + (Gs·ls/sg)·sinh(a). All variables in the theorems are assumed positive.
-/

open Real

namespace SpinAccumulationAndSpinCurrentAcross

/-- At the upper surface z = ts/2, the spin accumulation of the isolated film has slope 2·qs·ths·Es, the value at which the spin current vanishes. -/
theorem isolated_accumulation_slope_at_upper_surface (ts ls ths Es qs : ℝ) (hts : 0 < ts) (hls : 0 < ls) (hths : 0 < ths) (hEs : 0 < Es)
    (hqs : 0 < qs) :
    deriv (fun z ↦ 2 * qs * ths * Es * ls * sinh (z / ls) / cosh (ts / (2 * ls))) (ts / 2) = 2 * qs * ths * Es := by
  have hder : HasDerivAt (fun z ↦ 2 * qs * ths * Es * ls * sinh (z / ls) / cosh (ts / (2 * ls))) _ (ts / 2) :=
    (((hasDerivAt_id' _).div_const ls).sinh.const_mul (2 * qs * ths * Es * ls)).div_const (cosh (ts / (2 * ls)))
  rw [hder.deriv]
  field_simp

/-- At the lower surface z = −ts/2, the spin accumulation of the isolated film also has slope 2·qs·ths·Es. -/
theorem isolated_accumulation_slope_at_lower_surface (ts ls ths Es qs : ℝ) (hts : 0 < ts) (hls : 0 < ls) (hths : 0 < ths) (hEs : 0 < Es)
    (hqs : 0 < qs) :
    deriv (fun z ↦ 2 * qs * ths * Es * ls * sinh (z / ls) / cosh (ts / (2 * ls))) ((-ts) / 2) = 2 * qs * ths * Es := by
  have hder : HasDerivAt (fun z ↦ 2 * qs * ths * Es * ls * sinh (z / ls) / cosh (ts / (2 * ls))) _ ((-ts) / 2) :=
    (((hasDerivAt_id' _).div_const ls).sinh.const_mul (2 * qs * ths * Es * ls)).div_const (cosh (ts / (2 * ls)))
  rw [hder.deriv]
  simp only [Real.sinh_eq, Real.cosh_eq, Real.tanh_eq_sinh_div_cosh]
  field_simp
  ring

/-- The spin accumulation at the upper surface of the isolated film is 2·qs·ths·Es·ls·tanh(a). -/
theorem isolated_accumulation_at_upper_surface (ts ls ths Es qs : ℝ) (hts : 0 < ts) (hls : 0 < ls) (hths : 0 < ths) (hEs : 0 < Es)
    (hqs : 0 < qs) :
    2 * qs * ths * Es * ls * sinh (ts / 2 / ls) / cosh (ts / (2 * ls)) = 2 * qs * ths * Es * ls * tanh (ts / (2 * ls)) := by
  rw [Real.tanh_eq_sinh_div_cosh]
  field_simp

/-- The spin accumulation at the lower surface of the isolated film is −2·qs·ths·Es·ls·tanh(a). -/
theorem isolated_accumulation_at_lower_surface (ts ls ths Es qs : ℝ) (hts : 0 < ts) (hls : 0 < ls) (hths : 0 < ths) (hEs : 0 < Es)
    (hqs : 0 < qs) :
    2 * qs * ths * Es * ls * sinh ((-ts) / 2 / ls) / cosh (ts / (2 * ls)) = (-2) * qs * ths * Es * ls * tanh (ts / (2 * ls)) := by
  simp only [Real.sinh_eq, Real.cosh_eq, Real.tanh_eq_sinh_div_cosh]
  field_simp
  ring

/-- For z > 0, the spin Hall and diffusive parts of the spin current in the isolated film add up to js = ths·sg·Es·(1 − cosh(z/ls)/cosh(a)). -/
theorem isolated_spin_current_profile (z ts ls ths Es sg qs js : ℝ) (hz : 0 < z) (hts : 0 < ts) (hls : 0 < ls) (hths : 0 < ths)
    (hEs : 0 < Es) (hsg : 0 < sg) (hqs : 0 < qs)
    (ejs : js = ths * sg * Es - sg / (2 * qs) * deriv (fun z ↦ 2 * qs * ths * Es * ls * sinh (z / ls) / cosh (ts / (2 * ls))) z) :
    js = ths * sg * Es * (1 - cosh (z / ls) / cosh (ts / (2 * ls))) := by
  subst ejs
  have hder : HasDerivAt (fun z ↦ 2 * qs * ths * Es * ls * sinh (z / ls) / cosh (ts / (2 * ls))) _ z :=
    (((hasDerivAt_id' _).div_const ls).sinh.const_mul (2 * qs * ths * Es * ls)).div_const (cosh (ts / (2 * ls)))
  rw [hder.deriv]
  field_simp

/-- For the profile with absorbing surfaces, the spin current at z = ts/2 equals Gs/(2·qs) times the spin accumulation there. -/
theorem absorbing_profile_meets_upper_boundary_condition (ts ls ths Es sg qs Gs : ℝ) (hts : 0 < ts) (hls : 0 < ls) (hths : 0 < ths) (hEs : 0 < Es)
    (hsg : 0 < sg) (hqs : 0 < qs) (hGs : 0 < Gs) :
    ths * sg * Es - sg / (2 * qs) * deriv (fun z ↦ 2 * qs * ths * Es * ls * sinh (z / ls) / (cosh (ts / (2 * ls)) + Gs * ls / sg * sinh (ts / (2 * ls)))) (ts / 2) = Gs * (2 * qs * ths * Es * ls * sinh (ts / 2 / ls) / (cosh (ts / (2 * ls)) + Gs * ls / sg * sinh (ts / (2 * ls)))) / (2 * qs) := by
  have hder : HasDerivAt (fun z ↦ 2 * qs * ths * Es * ls * sinh (z / ls) / (cosh (ts / (2 * ls)) + Gs * ls / sg * sinh (ts / (2 * ls)))) _ (ts / 2) :=
    (((hasDerivAt_id' _).div_const ls).sinh.const_mul (2 * qs * ths * Es * ls)).div_const (cosh (ts / (2 * ls)) + Gs * ls / sg * sinh (ts / (2 * ls)))
  rw [hder.deriv]
  field_simp
  ring

/-- With absorbing surfaces, the spin accumulation at z = ts/2 is 2·qs·ths·Es·ls·tanh(a)/(1 + (Gs·ls/sg)·tanh(a)). -/
theorem absorbing_accumulation_at_upper_surface (ts ls ths Es sg qs Gs : ℝ) (hts : 0 < ts) (hls : 0 < ls) (hths : 0 < ths) (hEs : 0 < Es)
    (hsg : 0 < sg) (hqs : 0 < qs) (hGs : 0 < Gs) :
    2 * qs * ths * Es * ls * sinh (ts / 2 / ls) / (cosh (ts / (2 * ls)) + Gs * ls / sg * sinh (ts / (2 * ls))) = 2 * qs * ths * Es * ls * tanh (ts / (2 * ls)) / (1 + Gs * ls / sg * tanh (ts / (2 * ls))) := by
  rw [Real.tanh_eq_sinh_div_cosh]
  field_simp

/-- With the surface conductance set to zero, the profile for absorbing surfaces equals that of the isolated film for z > 0. -/
theorem absorbing_profile_at_zero_conductance_eq_isolated (z ts ls ths Es sg qs mus : ℝ) (hz : 0 < z) (hts : 0 < ts) (hls : 0 < ls)
    (hths : 0 < ths) (hEs : 0 < Es) (hsg : 0 < sg) (hqs : 0 < qs)
    (hne : cosh (ts / (2 * ls)) + 0 * ls / sg * sinh (ts / (2 * ls)) ≠ 0)
    (emus : mus = 2 * qs * ths * Es * ls * sinh (z / ls) / cosh (ts / (2 * ls))) :
    2 * qs * ths * Es * ls * sinh (z / ls) / (cosh (ts / (2 * ls)) + 0 * ls / sg * sinh (ts / (2 * ls))) = mus := by
  subst emus
  ring

end SpinAccumulationAndSpinCurrentAcross
